import Mathlib

/-!
# Far-side field and doping of a drift layer at its optimum thickness

A uniformly doped one-dimensional layer, with all donors contributing to depletion, blocks the voltage U at the fixed peak field Ep. In the on-state the whole layer is ohmic, with area-specific resistance W/σ(N), where W is the layer thickness, N the donor density and σ the conductivity. The symbol s is the local exponent d ln σ/d ln N at the doping of least resistance. The thickness of least resistance, W = (1 + 2s)U/((1 + s)Ep), is taken as given and inserted into two relations for the blocking state: the field magnitude at the far side is 2U/W − Ep, and qN/ε = 2(Ep·W − U)/W², with elementary charge q and permittivity ε.
-/

open Real

namespace FarSideFieldAndDopingOf

/-- At the thickness W = (1 + 2s)U/((1 + s)Ep), the field magnitude at the far side of the layer, 2U/W − Ep, equals the peak field divided by 1 + 2s. -/
theorem far_side_field_at_optimum_thickness (U Ep s : ℝ) (hU : 0 < U) (hEp : 0 < Ep) (hs : 0 < s) :
    2 * U / ((1 + 2 * s) * U / ((1 + s) * Ep)) - Ep = Ep / (1 + 2 * s) := by
  field_simp
  ring

/-- At the same thickness, the donor density times q/ε, written as 2(Ep·W − U)/W², equals 2s(1 + s)Ep²/((1 + 2s)²U). -/
theorem doping_at_optimum_thickness (U Ep s : ℝ) (hU : 0 < U) (hEp : 0 < Ep) (hs : 0 < s) :
    2 * (Ep * ((1 + 2 * s) * U / ((1 + s) * Ep)) - U) / ((1 + 2 * s) * U / ((1 + s) * Ep)) ^ 2 = 2 * s * (1 + s) * Ep ^ 2 / ((1 + 2 * s) ^ 2 * U) := by
  field_simp
  ring

end FarSideFieldAndDopingOf
